import Mathlib

/-!
# Elastic energy and bond-end shear in a cooled two-layer strip

Two linearly elastic layers, bonded at high temperature and then cooled, form a strip that obeys beam theory. Forces and energies are per unit width. Layer i has Young's modulus Ei and thickness hi. De is the mismatch strain, the free thermal strain of layer 1 minus that of layer 2. The stretching compliance is a0s = 1/(E1·h1) + 1/(E2·h2). For a strip free to bend, the compliance against the mismatch is Ss = a0s + (h1 + h2)²/(4(D1 + D2)), with Di = Ei·hi³/12.

The bond extends over −b ≤ x ≤ b. Its attach layer carries no axial force, has negligible thickness and yields in shear: cs is the relative displacement of the facing surfaces per unit shear traction, and q = √(Ss/cs). In the freely bending strip, layer 2 carries the tensile force N(x) = (De/Ss)(1 − cosh(q·x)/cosh(q·b)), and layer 1 carries −N(x).
-/

open Real

namespace ElasticEnergyAndBondEndShear

/-- The axial force N(x) in the freely bending strip is zero at the end x = b of the bond. -/
theorem axial_force_zero_at_bond_end (De Ss q b : ℝ) (hDe : 0 < De) (hSs : 0 < Ss) (hq : 0 < q) (hb : 0 < b) :
    De / Ss * (1 - cosh (q * b) / cosh (q * b)) = 0 := by
  field_simp
  ring

/-- With the shear traction given by the slope of N(x) at x = b, the shear energy per unit area of the attach layer there is De²/(2·Ss) · tanh²(q·b). -/
theorem attach_layer_shear_energy_at_bond_end (De Ss q b cs : ℝ) (hDe : 0 < De) (hSs : 0 < Ss) (hq : 0 < q) (hb : 0 < b)
    (ecs : cs = Ss / q ^ 2) :
    cs * (deriv (fun x ↦ De / Ss * (1 - cosh (q * x) / cosh (q * b))) b) ^ 2 / 2 = De ^ 2 / (2 * Ss) * (tanh (q * b)) ^ 2 := by
  subst ecs
  have hder : HasDerivAt (fun x ↦ De / Ss * (1 - cosh (q * x) / cosh (q * b))) _ b :=
    ((((hasDerivAt_id' _).const_mul q).cosh.div_const (cosh (q * b))).const_sub 1).const_mul (De / Ss)
  rw [hder.deriv]
  rw [Real.tanh_eq_sinh_div_cosh]
  field_simp

/-- The energy per unit area of layer 1 strained by the whole mismatch, less the square of its force divided by twice the summed stretching stiffness of both layers, equals De²/(2·a0s). This is the stored energy per unit area of a strip held flat, far from the ends of a long bond. -/
theorem flat_strip_interior_energy_from_layer_stiffnesses (E1 h1 E2 h2 De a0s : ℝ) (hE1 : 0 < E1) (hh1 : 0 < h1) (hE2 : 0 < E2) (hh2 : 0 < h2)
    (hDe : 0 < De) (ea0s : a0s = 1 / (E1 * h1) + 1 / (E2 * h2)) :
    E1 * h1 * De ^ 2 / 2 - (E1 * De * h1) ^ 2 / (2 * (E1 * h1 + E2 * h2)) = De ^ 2 / (2 * a0s) := by
  subst ea0s
  field_simp
  ring

/-- For two layers of the same modulus E1 and thickness h1, the compliance of the freely bending strip against the mismatch is 8/(E1·h1). -/
theorem mismatch_compliance_of_equal_layers (E1 h1 : ℝ) (hE1 : 0 < E1) (hh1 : 0 < h1) :
    1 / (E1 * h1) + 1 / (E1 * h1) + (h1 + h1) ^ 2 / (4 * (E1 * h1 ^ 3 / 12 + E1 * h1 ^ 3 / 12)) = 8 / (E1 * h1) := by
  field_simp
  ring

/-- For two layers of the same modulus and thickness, the stretching compliance is one quarter of the compliance of the freely bending strip against the mismatch. -/
theorem stretching_share_of_compliance_for_equal_layers (E1 h1 : ℝ) (hE1 : 0 < E1) (hh1 : 0 < h1) :
    (1 / (E1 * h1) + 1 / (E1 * h1)) / (1 / (E1 * h1) + 1 / (E1 * h1) + (h1 + h1) ^ 2 / (4 * (E1 * h1 ^ 3 / 12 + E1 * h1 ^ 3 / 12))) = 1 / 4 := by
  field_simp
  ring

end ElasticEnergyAndBondEndShear
